import Mathlib

/-!
# Lattice relaxation and the effective U of a defect with one orbital

A defect, such as the K centre in silicon nitride, has one orbital holding n = 0, 1 or 2 electrons (charge 1 − n). The model couples n linearly to one lattice coordinate y, with the same stiffness in all charge states. The energy is

W(y) = n·e0 + vr·n(n − 1)/2 + ks·y²/2 − gc·n·y.

Here e0 is the orbital energy at y = 0, counted from the host's valence band maximum, vr the repulsion between two electrons in the orbital, ks the stiffness, and gc the coupling constant in the term −gc·n·y. The theorems take these four parameters as positive and n as real. Wr is the relaxed energy, the value of W at its minimum in y. The effective U is Wr(2) + Wr(0) − 2·Wr(1), the energy for turning two distant neutral centres into one positive and one negative centre.
-/

open Real

namespace LatticeRelaxationAndTheEffectiveU

/-- For a centre with n electrons, the derivative of the energy with respect to the lattice coordinate vanishes at y = gc·n/ks. -/
theorem energy_stationary_at_relaxed_coordinate (e0 vr ks gc n : ℝ) (he0 : 0 < e0) (hvr : 0 < vr) (hks : 0 < ks) (hgc : 0 < gc) :
    deriv (fun y ↦ n * e0 + vr * n * (n - 1) / 2 + ks * y ^ 2 / 2 - gc * n * y) (gc * n / ks) = 0 := by
  have hder : HasDerivAt (fun y ↦ n * e0 + vr * n * (n - 1) / 2 + ks * y ^ 2 / 2 - gc * n * y) _ (gc * n / ks) :=
    (((((hasDerivAt_id' _).fun_pow 2).const_mul ks).div_const 2).const_add (n * e0 + vr * n * (n - 1) / 2)).fun_sub ((hasDerivAt_id' _).const_mul (gc * n))
  rw [hder.deriv]
  grind

/-- At y = gc·n/ks, the energy of a centre with n electrons equals Wr = n·e0 + vr·n(n − 1)/2 − n²·gc²/(2·ks). -/
theorem energy_at_relaxed_coordinate (e0 vr ks gc n Wr : ℝ) (he0 : 0 < e0) (hvr : 0 < vr) (hks : 0 < ks) (hgc : 0 < gc)
    (eWr : Wr = n * e0 + vr * n * (n - 1) / 2 - n ^ 2 * gc ^ 2 / (2 * ks)) :
    n * e0 + vr * n * (n - 1) / 2 + ks * (gc * n / ks) ^ 2 / 2 - gc * n * (gc * n / ks) = Wr := by
  subst eWr
  field_simp
  ring

/-- The combination of relaxed energies U = Wr(2) + Wr(0) − 2·Wr(1) equals vr − gc²/ks, the electron repulsion minus a lattice relaxation term. -/
theorem effective_u_eq_repulsion_minus_relaxation_term (e0 vr ks gc : ℝ) (he0 : 0 < e0) (hvr : 0 < vr) (hks : 0 < ks) (hgc : 0 < gc) :
    2 * e0 + vr * 2 * (2 - 1) / 2 - 2 ^ 2 * gc ^ 2 / (2 * ks) + (0 * e0 + vr * 0 * (0 - 1) / 2 - 0 ^ 2 * gc ^ 2 / (2 * ks)) - 2 * (1 * e0 + vr * 1 * (1 - 1) / 2 - 1 ^ 2 * gc ^ 2 / (2 * ks)) = vr - gc ^ 2 / ks := by
  ring

end LatticeRelaxationAndTheEffectiveU
